import Mathlib

/-!
# First-order energy shift of a Dirac electron and the Thomson limit

A free Dirac electron of mass m and charge q couples to a vector potential A.

For constant, uniform A, its positive energy is √(m²c⁴ + c²(p − qA)²). The first theorem uses units m = c = 1: p is the canonical momentum, directed along z; Ax and Az are the x and z components of qA, whose y component vanishes; lam scales the potential; Ep = √(1 + p²) is the unperturbed energy.

For low-energy photon scattering by an electron at rest, with polarisation and spin unchanged, the amplitude is taken as T = q²ħ/(2ε₀ωVm), the photon density of states per energy and solid angle as Vω²/((2π)³ħc³), and the incident flux as c/V. The second theorem uses SI units: ms = m, cs = c, qs = q, hb = ħ, e0 = ε₀, Vb is the box volume V, and om the photon angular frequency ω.
-/

open Real

namespace FirstOrderEnergyShiftOfA

/-- For positive p, Ax and Az, the derivative of the energy √(1 + (p − lam·Az)² + (lam·Ax)²) with respect to lam at lam = 0 is −p·Az/Ep. -/
theorem first_order_energy_shift_in_uniform_vector_potential (p Ax Az Ep : ℝ) (hp : 0 < p) (hAx : 0 < Ax) (hAz : 0 < Az) (eEp : Ep = √(1 + p ^ 2)) :
    deriv (fun lam ↦ √(1 + (p - lam * Az) ^ 2 + (lam * Ax) ^ 2)) 0 = (-p) * Az / Ep := by
  subst eEp
  have hder : HasDerivAt (fun lam ↦ √(1 + (p - lam * Az) ^ 2 + (lam * Ax) ^ 2)) _ 0 :=
    ((((((hasDerivAt_id' _).mul_const Az).const_sub p).fun_pow 2).const_add 1).fun_add (((hasDerivAt_id' _).mul_const Ax).fun_pow 2)).sqrt (by positivity)
  rw [hder.deriv]
  ring

/-- With all parameters positive (qs, which enters only squared, is read as the magnitude of the charge), (2π/ħ)T² times the photon density of states, divided by the incident flux, equals the square of the classical electron radius q²/(4πε₀mc²). -/
theorem golden_rule_rate_over_flux_eq_classical_electron_radius_sq (ms cs qs hb e0 Vb om : ℝ) (hms : 0 < ms) (hcs : 0 < cs) (hqs : 0 < qs) (hhb : 0 < hb)
    (he0 : 0 < e0) (hVb : 0 < Vb) (hom : 0 < om) :
    Vb / cs * (2 * π / hb) * (qs ^ 2 * hb / (2 * e0 * om * Vb * ms)) ^ 2 * Vb * om ^ 2 / ((2 * π) ^ 3 * hb * cs ^ 3) = (qs ^ 2 / (4 * π * e0 * ms * cs ^ 2)) ^ 2 := by
  field_simp
  ring

end FirstOrderEnergyShiftOfA
